import Mathlib

/-!
# Excess flux of a tilted ion beam in an axial channel: sensitivity to well depth, tilt and dechannelling

He ions of energy E enter a Si ⟨110⟩ channel at small tilt ψ. Assume classical motion, conserved transverse energy, statistical equilibrium and a potential U₀x, with well depth U₀ and x the channel-area fraction enclosed by an equipotential. Au impurities backscatter in proportion to the local flux. For reduced tilt τ = Eψ²/U₀ ≤ 1, the flux relative to a uniform beam exceeds 1 on the plateau x ≤ τ by g(τ) = τ − 1 − ln τ.

In the well-depth derivative, p = ln U₀ and t = Eψ² (energies in one fixed unit), so τ = t·exp(−p). In the reduced-tilt derivative, t is τ itself. In the tilt-angle derivative, u is ψ in radians and K = E/U₀. Finally, w is the relative flux without dechannelling, and chi the fraction of ions dechannelled into a uniform flux.
-/

open Real

namespace ExcessFluxOfATiltedIon

/-- For positive t and p, the derivative of the plateau excess flux g(τ), with τ = t·exp(−p), with respect to the logarithm p of the well depth is 1 − τ. -/
theorem plateau_excess_deriv_log_well_depth (t p : ℝ) (ht : 0 < t) (hp : 0 < p) :
    deriv (fun p ↦ t * exp (-p) - 1 - log (t * exp (-p))) p = 1 - t * exp (-p) := by
  have hder : HasDerivAt (fun p ↦ t * exp (-p) - 1 - log (t * exp (-p))) _ p :=
    (((hasDerivAt_id' _).fun_neg.exp.const_mul t).sub_const 1).fun_sub (((hasDerivAt_id' _).fun_neg.exp.const_mul t).log (by positivity))
  rw [hder.deriv]
  field_simp
  ring

/-- For a positive reduced tilt t, the derivative of the plateau excess flux g(t) = t − 1 − ln t with respect to t is −(1 − t)/t. -/
theorem plateau_excess_deriv_reduced_tilt (t : ℝ) (ht : 0 < t) :
    deriv (fun t ↦ t - 1 - log t) t = (-(1 - t)) / t := by
  have hder : HasDerivAt (fun t ↦ t - 1 - log t) _ t :=
    ((hasDerivAt_id' _).sub_const 1).fun_sub ((hasDerivAt_id' _).log (by positivity))
  rw [hder.deriv]
  field_simp
  ring

/-- For positive K and u, the derivative of the plateau excess flux g(τ), with τ = Ku², with respect to the tilt angle u is −2(1 − τ)/u. -/
theorem plateau_excess_deriv_tilt_angle (u K : ℝ) (hu : 0 < u) (hK : 0 < K) :
    deriv (fun u ↦ K * u ^ 2 - 1 - log (K * u ^ 2)) u = (-2) * (1 - K * u ^ 2) / u := by
  have hder : HasDerivAt (fun u ↦ K * u ^ 2 - 1 - log (K * u ^ 2)) _ u :=
    ((((hasDerivAt_id' _).fun_pow 2).const_mul K).sub_const 1).fun_sub ((((hasDerivAt_id' _).fun_pow 2).const_mul K).log (by positivity))
  rw [hder.deriv]
  field_simp
  ring

/-- When dechannelling replaces the relative flux w by chi + (1 − chi)·w, the excess over the uniform flux 1 is multiplied by 1 − chi. -/
theorem dechannelling_scales_excess_flux (w chi : ℝ) (hw : 0 < w) (hchi : 0 < chi) :
    chi + (1 - chi) * w - 1 = (1 - chi) * (w - 1) := by
  ring

end ExcessFluxOfATiltedIon
